import Mathlib

/-!
# Error propagation for counts from X-ray stacking-fault fringes

A non-absorbing crystal plate of thickness t and extinction length Λ₀ diffracts a plane X-ray wave at the Bragg angle in symmetric Laue geometry (two-beam Takagi equations). An inclined plane fault produces a band of fringes on the exit face. A detector records the positive counts x0 outside the band, xm at a fringe minimum and xp at a maximum.

The fringe law, taken as given, yields x0 = KB, xm = KB(1 − S) and xp = KB + KS(1 − B). Here K is the count scale, B = sin²(πt/Λ₀) the diffracted fraction outside the band, and S = sin²(α/2), with α the fault phase. Thus eB = (x0 − xm)/(xp − xm) estimates B, er = xm/x0 estimates 1 − S, and x0/eB estimates K. Each derivative varies one count and holds the other two fixed. The counts are independent, with Poisson variances equal to their means.
-/

open Real

namespace ErrorPropagationForCountsFromX

/-- The derivative of the estimated diffracted fraction eB with respect to the count xp at a fringe maximum is −eB/(xp − xm). -/
theorem deriv_diffracted_fraction_wrt_maximum_count (xm x0 xp eB : ℝ) (hxm : 0 < xm) (hx0 : 0 < x0) (hxp : 0 < xp) (hne : xp - xm ≠ 0)
    (eeB : eB = (x0 - xm) / (xp - xm)) :
    deriv (fun xp ↦ (x0 - xm) / (xp - xm)) xp = (-eB) / (xp - xm) := by
  subst eeB
  have hder : HasDerivAt (fun xp ↦ (x0 - xm) / (xp - xm)) _ xp :=
    (hasDerivAt_const _ (x0 - xm)).fun_div ((hasDerivAt_id' _).sub_const xm) hne
  rw [hder.deriv]
  field_simp
  ring

/-- The derivative of the estimated diffracted fraction eB with respect to the count xm at a fringe minimum is −(1 − eB)/(xp − xm). -/
theorem deriv_diffracted_fraction_wrt_minimum_count (xm x0 xp eB : ℝ) (hxm : 0 < xm) (hx0 : 0 < x0) (hxp : 0 < xp) (hne : xp - xm ≠ 0)
    (eeB : eB = (x0 - xm) / (xp - xm)) :
    deriv (fun xm ↦ (x0 - xm) / (xp - xm)) xm = (-(1 - eB)) / (xp - xm) := by
  subst eeB
  have hder : HasDerivAt (fun xm ↦ (x0 - xm) / (xp - xm)) _ xm :=
    ((hasDerivAt_id' _).const_sub x0).fun_div ((hasDerivAt_id' _).const_sub xp) hne
  rw [hder.deriv]
  field_simp
  ring

/-- The squared derivatives of eB with respect to the three counts, each weighted by its count, add up to (x0 + eB²·xp + (1 − eB)²·xm)/(xp − xm)². This sum is the first-order variance of eB for independent Poisson counts. -/
theorem first_order_poisson_variance_of_diffracted_fraction (xm x0 xp eB : ℝ) (hxm : 0 < xm) (hx0 : 0 < x0) (hxp : 0 < xp) (hne : xp - xm ≠ 0)
    (hne1 : (xp - xm) ^ 2 ≠ 0) (eeB : eB = (x0 - xm) / (xp - xm)) :
    (deriv (fun x0 ↦ (x0 - xm) / (xp - xm)) x0) ^ 2 * x0 + (deriv (fun xp ↦ (x0 - xm) / (xp - xm)) xp) ^ 2 * xp + (deriv (fun xm ↦ (x0 - xm) / (xp - xm)) xm) ^ 2 * xm = (x0 + eB ^ 2 * xp + (1 - eB) ^ 2 * xm) / (xp - xm) ^ 2 := by
  subst eeB
  have hder1 : HasDerivAt (fun x0 ↦ (x0 - xm) / (xp - xm)) _ x0 :=
    ((hasDerivAt_id' _).sub_const xm).div_const (xp - xm)
  have hder2 : HasDerivAt (fun xp ↦ (x0 - xm) / (xp - xm)) _ xp :=
    (hasDerivAt_const _ (x0 - xm)).fun_div ((hasDerivAt_id' _).sub_const xm) hne
  have hder3 : HasDerivAt (fun xm ↦ (x0 - xm) / (xp - xm)) _ xm :=
    ((hasDerivAt_id' _).const_sub x0).fun_div ((hasDerivAt_id' _).const_sub xp) hne
  rw [hder1.deriv, hder2.deriv, hder3.deriv]
  field_simp
  ring

/-- The derivative of the estimated count scale x0/eB with respect to the count xm at a fringe minimum is (1 − eB)/(eB·(1 − er)). -/
theorem deriv_count_scale_wrt_minimum_count (xm x0 xp eB er : ℝ) (hxm : 0 < xm) (hx0 : 0 < x0) (hxp : 0 < xp) (hne : xp - xm ≠ 0)
    (hne1 : (x0 - xm) / (xp - xm) ≠ 0) (hne2 : eB * (1 - er) ≠ 0)
    (eeB : eB = (x0 - xm) / (xp - xm)) (eer : er = xm / x0) :
    deriv (fun xm ↦ x0 / ((x0 - xm) / (xp - xm))) xm = (1 - eB) / (eB * (1 - er)) := by
  subst eer eeB
  have hder : HasDerivAt (fun xm ↦ x0 / ((x0 - xm) / (xp - xm))) _ xm :=
    (hasDerivAt_const _ x0).fun_div (((hasDerivAt_id' _).const_sub x0).fun_div ((hasDerivAt_id' _).const_sub xp) hne) hne1
  rw [hder.deriv]
  field_simp
  ring

/-- The derivative of the estimated count scale x0/eB with respect to the count x0 outside the band, including the dependence of eB on x0, is −er/(eB·(1 − er)). -/
theorem deriv_count_scale_wrt_outside_count (xm x0 xp eB er : ℝ) (hxm : 0 < xm) (hx0 : 0 < x0) (hxp : 0 < xp) (hne : xp - xm ≠ 0)
    (hne1 : (x0 - xm) / (xp - xm) ≠ 0) (hne2 : eB * (1 - er) ≠ 0)
    (eeB : eB = (x0 - xm) / (xp - xm)) (eer : er = xm / x0) :
    deriv (fun x0 ↦ x0 / ((x0 - xm) / (xp - xm))) x0 = (-er) / (eB * (1 - er)) := by
  subst eer eeB
  have hder : HasDerivAt (fun x0 ↦ x0 / ((x0 - xm) / (xp - xm))) _ x0 :=
    (hasDerivAt_id' _).fun_div (((hasDerivAt_id' _).sub_const xm).div_const (xp - xm)) hne1
  rw [hder.deriv]
  field_simp
  ring

/-- The difference ∂eB/∂xm − ∂eB/∂xp, multiplied by (xp − xm)/2, equals eB − 1/2. This is the first-order change of eB per unit ε when the minimum count rises and the maximum count falls by ε·(xp − xm)/2 each, with x0 fixed. -/
theorem first_order_shift_of_diffracted_fraction_from_contrast_loss (xm x0 xp eB : ℝ) (hxm : 0 < xm) (hx0 : 0 < x0) (hxp : 0 < xp) (hne : xp - xm ≠ 0)
    (eeB : eB = (x0 - xm) / (xp - xm)) :
    (deriv (fun xm ↦ (x0 - xm) / (xp - xm)) xm - deriv (fun xp ↦ (x0 - xm) / (xp - xm)) xp) * (xp - xm) / 2 = eB - 1 / 2 := by
  subst eeB
  have hder1 : HasDerivAt (fun xm ↦ (x0 - xm) / (xp - xm)) _ xm :=
    ((hasDerivAt_id' _).const_sub x0).fun_div ((hasDerivAt_id' _).const_sub xp) hne
  have hder2 : HasDerivAt (fun xp ↦ (x0 - xm) / (xp - xm)) _ xp :=
    (hasDerivAt_const _ (x0 - xm)).fun_div ((hasDerivAt_id' _).sub_const xm) hne
  rw [hder1.deriv, hder2.deriv]
  field_simp
  ring

end ErrorPropagationForCountsFromX
